import Mathlib

/-!
# Background affinity window for density multiplication of diblock copolymer lamellae

A symmetric AB diblock copolymer film (period L₀, pure domains of width L₀/2) lies on stripes of pitch nL₀ and nominal width L₀/2, separated by background. Substrate energy is the area average of the contact energies sA, sB (A, B on stripe) and bA, bB (on background). The area fractions are ph (stripe), aa (touched by A) and p (both). The contrasts are gs = sB−sA > 0 and gb = bA−bB; gt is the magnitude of the A–B contact energy difference at the top surface. Registered lamellae stand perpendicular, with an A domain centred on each stripe. Their margins, the substrate energies of full wetting by A or B minus their own, are M(A) = gb/2 and M(B) = (gs−(n−1)gb)/(2n). Stripe width errors up to ±dl·L₀ lower each by dl(gs+gb)/n in the worst case. Beating parallel lamellae at every thickness requires margins above gt/2.
-/

open Real

namespace BackgroundAffinityWindowForDensityMultiplication

/-- The area average of the four contact energies equals the energy of full wetting by B, ph·sB + (1 − ph)·bB, plus aa·gb − p·(gs + gb). -/
theorem substrate_energy_in_terms_of_contrasts (sA sB bA bB p ph aa : ℝ) (hsA : 0 < sA) (hsB : 0 < sB) (hbA : 0 < bA) (hbB : 0 < bB)
    (hp : 0 < p) (hph : 0 < ph) (haa : 0 < aa) :
    p * sA + (ph - p) * sB + (aa - p) * bA + (1 - ph - aa + p) * bB = ph * sB + (1 - ph) * bB + aa * (bA - bB) - p * (sB - sA + (bA - bB)) := by
  ring

/-- The mean of the margins M(A) and M(B) is (gs + gb)/(4n). -/
theorem mean_of_wetting_margins (gs gb n : ℝ) (hgs : 0 < gs) (hgb : 0 < gb) (hn : 0 < n) :
    (gb / 2 + (gs - (n - 1) * gb) / (2 * n)) / 2 = (gs + gb) / (4 * n) := by
  field_simp
  ring

/-- The weighted sum (n − 1)·M(A) + n·M(B) equals gs/2, independent of the background contrast. -/
theorem weighted_margin_sum_eq_half_stripe_contrast (gs gb n : ℝ) (hgs : 0 < gs) (hgb : 0 < gb) (hn : 0 < n) :
    (n - 1) * gb / 2 + n * (gs - (n - 1) * gb) / (2 * n) = gs / 2 := by
  field_simp
  ring

/-- At the background contrast gb = gs/(2n − 1), the margin M(B) equals gs/(2(2n − 1)), which is also the value of M(A) there. -/
theorem margins_equal_at_balanced_background (gs n : ℝ) (hgs : 0 < gs) (hn : 0 < n) (hne : 2 * n - 1 ≠ 0) (hne1 : 2 * (2 * n - 1) ≠ 0) :
    (gs - (n - 1) * (gs / (2 * n - 1))) / (2 * n) = gs / (2 * (2 * n - 1)) := by
  grind

/-- For stripe fraction ph = 1/(2n) and gb = gs/(2n − 1), the area-averaged preference of the substrate for B, (1 − ph)·gb − ph·gs, is zero. The identity is written with gs added to both sides. -/
theorem mean_substrate_preference_vanishes_at_balanced_background (gs n : ℝ) (hgs : 0 < gs) (hn : 0 < n) (hne : 2 * n - 1 ≠ 0) :
    (1 - 1 / (2 * n)) * (gs / (2 * n - 1)) - gs / (2 * n) + gs = gs := by
  field_simp
  ring

/-- At gb = gs/(2n − 1), the worst-case margin M(A) − dl·(gs + gb)/n equals (1 − 4·dl)·gs/(2(2n − 1)). -/
theorem worst_case_margin_at_balanced_background (gs dl n : ℝ) (hgs : 0 < gs) (hdl : 0 < dl) (hn : 0 < n) (hne : 2 * n - 1 ≠ 0)
    (hne1 : 2 * (2 * n - 1) ≠ 0) :
    gs / (2 * n - 1) / 2 - dl * (gs + gs / (2 * n - 1)) / n = (1 - 4 * dl) * gs / (2 * (2 * n - 1)) := by
  field_simp
  ring

/-- When gt is set to (1 − 4·dl)·gs/(2n − 1), the lower edge of the window, (n·gt + 2·dl·gs)/(n − 2·dl), equals gs/(2n − 1). -/
theorem lower_edge_at_limiting_top_contrast (gs dl n : ℝ) (hgs : 0 < gs) (hdl : 0 < dl) (hn : 0 < n) (hne : n - 2 * dl ≠ 0)
    (hne1 : 2 * n - 1 ≠ 0) :
    (n * ((1 - 4 * dl) * gs / (2 * n - 1)) + 2 * dl * gs) / (n - 2 * dl) = gs / (2 * n - 1) := by
  grind

/-- When gt is set to (1 − 4·dl)·gs/(2n − 1), the upper edge of the window, ((1 − 2·dl)·gs − n·gt)/(n − 1 + 2·dl), also equals gs/(2n − 1). -/
theorem upper_edge_at_limiting_top_contrast (gs dl n : ℝ) (hgs : 0 < gs) (hdl : 0 < dl) (hn : 0 < n) (hne : n - 1 + 2 * dl ≠ 0)
    (hne1 : 2 * n - 1 ≠ 0) :
    ((1 - 2 * dl) * gs - n * ((1 - 4 * dl) * gs / (2 * n - 1))) / (n - 1 + 2 * dl) = gs / (2 * n - 1) := by
  field_simp
  ring

end BackgroundAffinityWindowForDensityMultiplication
